import Mathlib

/-!
# Unlocking of a dislocation from a row of solutes: restoring force and bowing

A dislocation with Burgers vector length bs is held by identical fixed solutes against a uniform resolved shear stress ts, without thermal fluctuations. At glide displacement x, each solute contributes the energy U(x) = −Es/(1 + x²/r²), where Es is the positive binding energy and r is the half-width of the well at half depth. With u = x/r, the restoring force dU/dx in units of Es/r is f(u) = 2u/(1 + u²)². Its maximum, 3√3/8, lies at u = 1/√3, where a rigid line breaks away.

For a flexible line, the bowing energy is quadratic in the slope, with constant line tension Gs. The solutes are equally spaced a distance ls apart, and the line has the same displacement at each. Between neighbours it bows beyond that displacement by ts·bs·z·(ls − z)/(2·Gs), where z is the distance along the line from a solute.
-/

open Real

namespace UnlockingOfADislocationFromA

/-- The difference between 3√3/8 and the reduced restoring force f(u) factors as (3√3/8)·(u − 1/√3)²·[(u + 1/√3)² + 8/3]/(1 + u²)². -/
theorem restoring_force_deficit_factorization (u : ℝ) (hne : (1 + u ^ 2) ^ 2 ≠ 0) :
    3 * √3 / 8 - 2 * u / (1 + u ^ 2) ^ 2 = 3 * √3 / 8 * (u - 1 / √3) ^ 2 * ((u + 1 / √3) ^ 2 + 8 / 3) / (1 + u ^ 2) ^ 2 := by
  grind

/-- At the critical displacement x = r/√3, the interaction energy of one solute with the line is −3/4 times the binding energy Es. -/
theorem solute_energy_at_critical_displacement (r Es : ℝ) (hr : 0 < r) (hEs : 0 < Es) :
    (-Es) / (1 + (r / √3) ^ 2 / r ^ 2) = (-3) * Es / 4 := by
  field_simp
  rw [Real.sq_sqrt (by positivity)]
  ring

/-- Twice the line tension times the slope of the bowed arc at the solute at z = 0 equals ts·bs·ls, the applied force on one span between solutes. -/
theorem twice_tension_times_end_slope_eq_load_per_span (ts bs Gs ls : ℝ) (hts : 0 < ts) (hbs : 0 < bs) (hGs : 0 < Gs) (hls : 0 < ls) :
    2 * Gs * deriv (fun z ↦ ts * bs * z * (ls - z) / (2 * Gs)) 0 = ts * bs * ls := by
  have hder : HasDerivAt (fun z ↦ ts * bs * z * (ls - z) / (2 * Gs)) _ 0 :=
    (((hasDerivAt_id' _).const_mul (ts * bs)).fun_mul ((hasDerivAt_id' _).const_sub ls)).div_const (2 * Gs)
  rw [hder.deriv]
  field_simp
  ring

/-- Midway between two neighbouring solutes, the arc lies ts·bs·ls²/(8·Gs) beyond the displacement of the line at the solutes. -/
theorem bow_out_at_midspan (ts bs Gs ls : ℝ) (hts : 0 < ts) (hbs : 0 < bs) (hGs : 0 < Gs) (hls : 0 < ls) :
    ts * bs * (ls / 2) * (ls - ls / 2) / (2 * Gs) = ts * bs * ls ^ 2 / (8 * Gs) := by
  ring

end UnlockingOfADislocationFromA
